import Mathlib

/-!
# Switching threshold of a CMOS inverter and the effect of a sign error in the pMOS threshold

A long-channel CMOS inverter with square-law transistors, no channel-length modulation and no load current switches where input and output voltages are equal. Here vdd is the supply voltage, vn the nMOS threshold VTn, ap the magnitude |VTp| of the negative pMOS threshold, and rs = √(kn/kp) the square root of the nMOS-to-pMOS gain-factor ratio. All four are positive. At input V the overdrives are V − vn (nMOS) and vdd − V − ap (pMOS). For Δ = vdd − vn − ap > 0, both transistors are saturated at the switching point, each carrying half its gain factor times its overdrive squared.

The theorems take two formulas as given: the switching threshold vms = (vdd − ap + rs·vn)/(1 + rs), and the incorrect value vws = (vdd + ap + rs·vn)/(1 + rs), obtained by mistaking the pMOS overdrive for vdd − V + ap.
-/

open Real

namespace SwitchingThresholdOfACmosInverter

/-- At the incorrect value vws, rs times the nMOS overdrive equals vdd − vws + ap, the pMOS overdrive written with the wrong sign of ap. -/
theorem wrong_threshold_solves_sign_flipped_balance (rs vdd vn ap vws : ℝ) (hrs : 0 < rs) (hvdd : 0 < vdd) (hvn : 0 < vn) (hap : 0 < ap)
    (evws : vws = (vdd + ap + rs * vn) / (1 + rs)) :
    rs * (vws - vn) = vdd - vws + ap := by
  subst evws
  field_simp
  ring

/-- For equal gain factors and equal threshold magnitudes (rs = 1, ap = vn), the incorrect formula gives vdd/2 + vn. -/
theorem symmetric_wrong_threshold_eq_half_supply_add_vn (vdd vn : ℝ) (hvdd : 0 < vdd) (hvn : 0 < vn) :
    (vdd + vn + 1 * vn) / (1 + 1) = vdd / 2 + vn := by
  ring

/-- At vms, rs² times the squared nMOS overdrive equals the squared pMOS overdrive. This is the equality of the two saturation-current expressions, divided by kp/2. -/
theorem threshold_satisfies_saturation_current_balance (rs vdd vn ap vms : ℝ) (hrs : 0 < rs) (hvdd : 0 < vdd) (hvn : 0 < vn) (hap : 0 < ap)
    (evms : vms = (vdd - ap + rs * vn) / (1 + rs)) :
    rs ^ 2 * (vms - vn) ^ 2 = (vdd - vms - ap) ^ 2 := by
  subst evms
  field_simp
  ring

/-- At the switching threshold vms, the nMOS overdrive is Δ/(1 + rs). -/
theorem nmos_overdrive_at_threshold (rs vdd vn ap vms : ℝ) (hrs : 0 < rs) (hvdd : 0 < vdd) (hvn : 0 < vn) (hap : 0 < ap)
    (evms : vms = (vdd - ap + rs * vn) / (1 + rs)) :
    vms - vn = (vdd - vn - ap) / (1 + rs) := by
  subst evms
  field_simp
  ring

/-- At the switching threshold vms, the pMOS overdrive is rs·Δ/(1 + rs). -/
theorem pmos_overdrive_at_threshold (rs vdd vn ap vms : ℝ) (hrs : 0 < rs) (hvdd : 0 < vdd) (hvn : 0 < vn) (hap : 0 < ap)
    (evms : vms = (vdd - ap + rs * vn) / (1 + rs)) :
    vdd - vms - ap = rs * (vdd - vn - ap) / (1 + rs) := by
  subst evms
  field_simp
  ring

/-- For equal gain factors and equal threshold magnitudes (rs = 1, ap = vn), the correct threshold formula gives vdd/2. -/
theorem symmetric_threshold_eq_half_supply (vdd vn : ℝ) (hvdd : 0 < vdd) (hvn : 0 < vn) :
    (vdd - vn + 1 * vn) / (1 + 1) = vdd / 2 := by
  ring

/-- The incorrect value vws exceeds the switching threshold vms by 2·ap/(1 + rs). -/
theorem excess_of_wrong_over_correct_threshold (rs vdd vn ap vms vws : ℝ) (hrs : 0 < rs) (hvdd : 0 < vdd) (hvn : 0 < vn) (hap : 0 < ap)
    (evms : vms = (vdd - ap + rs * vn) / (1 + rs))
    (evws : vws = (vdd + ap + rs * vn) / (1 + rs)) :
    vws - vms = 2 * ap / (1 + rs) := by
  subst evws evms
  ring

/-- With the input at the incorrect value vws, the true pMOS overdrive is (rs·Δ − 2·ap)/(1 + rs). -/
theorem true_pmos_overdrive_at_wrong_threshold (rs vdd vn ap vws : ℝ) (hrs : 0 < rs) (hvdd : 0 < vdd) (hvn : 0 < vn) (hap : 0 < ap)
    (evws : vws = (vdd + ap + rs * vn) / (1 + rs)) :
    vdd - vws - ap = (rs * (vdd - vn - ap) - 2 * ap) / (1 + rs) := by
  subst evws
  field_simp
  ring

end SwitchingThresholdOfACmosInverter
